import Mathlib

/-!
# Field at the anode face of a sodium-depleted glass film

A glass film of thickness L and uniform permittivity k lies between an anode at potential V0 and a cathode at zero potential. Mobile sodium ions drift towards the cathode, which removes them, and the anode supplies no replacements. Next to the anode this leaves a sodium-free layer of thickness X with the evenly spread, fixed charge density −g. The rest of the film is neutral, and diffusion is neglected. The distance from the anode face is x, and the field counts as positive towards the cathode. During growth, the field in the neutral rest is (V0 − g·X²/(2k))/L, and the field at the anode face is larger by g·X/k. In the final state the neutral rest is field-free, and the potential in the layer is V0·(1 − x/X)².
-/

open Real

namespace FieldAtTheAnodeFaceOf

/-- For the quadratic potential of the final layer, the field at the anode face is 2·V0/X, twice the mean field V0/X over the layer. -/
theorem anode_face_field_eq_twice_mean_field (X V0 : ℝ) (hX : 0 < X) (hV0 : 0 < V0) :
    -deriv (fun x ↦ V0 * (1 - x / X) ^ 2) 0 = 2 * V0 / X := by
  have hder : HasDerivAt (fun x ↦ V0 * (1 - x / X) ^ 2) _ 0 :=
    ((((hasDerivAt_id' _).div_const X).const_sub 1).fun_pow 2).const_mul V0
  rw [hder.deriv]
  ring

/-- At fixed voltage, the derivative of the field at the anode face with respect to the layer thickness X is (g/k)·(1 − X/L). -/
theorem deriv_anode_face_field_wrt_layer_thickness (X L g k V0 : ℝ) (hX : 0 < X) (hL : 0 < L) (hg : 0 < g) (hk : 0 < k) (hV0 : 0 < V0) :
    deriv (fun X ↦ (V0 - g * X ^ 2 / (2 * k)) / L + g * X / k) X = g / k * (1 - X / L) := by
  have hder : HasDerivAt (fun X ↦ (V0 - g * X ^ 2 / (2 * k)) / L + g * X / k) _ X :=
    ((((((hasDerivAt_id' _).fun_pow 2).const_mul g).div_const (2 * k)).const_sub V0).div_const L).fun_add (((hasDerivAt_id' _).const_mul g).div_const k)
  rw [hder.deriv]
  ring

end FieldAtTheAnodeFaceOf
